import Mathlib

/-!
# Copper cross-section of a slotted damascene conductor with dishing

A copper line fills a trench of depth h and footprint width W. Lengthwise oxide slots of width g divide it into n equal strips with n − 1 slots between them. With P = W + g, the footprint width plus one slot width, each strip has width w = P/n − g. Polishing recesses the copper below the oxide surface (dishing). The mean recess across a strip is assumed to be k·w, with a dimensionless coefficient k, and the recess nowhere reaches the trench floor. The mean copper thickness is then h − k·w, and the total copper cross-section is A(n) = n·w·(h − k·w). For uniform resistivity and fixed length, the conductance is proportional to A. In the theorems g, h, k, P and n are positive real numbers, so the strip number n is treated as continuous.
-/

open Real

namespace CopperCrossSectionOfASlotted

/-- The total copper cross-section of n strips of width w = P/n − g and mean thickness h − k·w equals P(h + 2kg) − kP²/n − ng(h + kg). -/
theorem copper_cross_section_expanded (g h k P n : ℝ) (hg : 0 < g) (hh : 0 < h) (hk : 0 < k) (hP : 0 < P) (hn : 0 < n) :
    n * (P / n - g) * (h - k * (P / n - g)) = P * (h + 2 * k * g) - k * P ^ 2 / n - n * g * (h + k * g) := by
  field_simp
  ring

/-- At fixed P, g, h and k, the derivative of the copper cross-section with respect to the strip number n is kP²/n² − g(h + kg). -/
theorem deriv_cross_section_wrt_strip_number (g h k P n : ℝ) (hg : 0 < g) (hh : 0 < h) (hk : 0 < k) (hP : 0 < P) (hn : 0 < n) :
    deriv (fun n ↦ n * (P / n - g) * (h - k * (P / n - g))) n = k * P ^ 2 / n ^ 2 - g * (h + k * g) := by
  have hder : HasDerivAt (fun n ↦ n * (P / n - g) * (h - k * (P / n - g))) _ n :=
    ((hasDerivAt_id' _).fun_mul (((hasDerivAt_const _ P).fun_div (hasDerivAt_id' _) (by positivity)).sub_const g)).fun_mul (((((hasDerivAt_const _ P).fun_div (hasDerivAt_id' _) (by positivity)).sub_const g).const_mul k).const_sub h)
  rw [hder.deriv]
  field_simp
  ring

/-- Going from n to n + 1 strips at fixed footprint changes the copper cross-section, written as total copper width P − ng times mean thickness h + kg − kP/n, by kP²/(n(n + 1)) − g(h + kg). -/
theorem cross_section_change_on_adding_one_strip (g h k P n : ℝ) (hg : 0 < g) (hh : 0 < h) (hk : 0 < k) (hP : 0 < P) (hn : 0 < n) :
    (P - (n + 1) * g) * (h + k * g - k * P / (n + 1)) - (P - n * g) * (h + k * g - k * P / n) = k * P ^ 2 / (n * (n + 1)) - g * (h + k * g) := by
  field_simp
  ring

end CopperCrossSectionOfASlotted
